import Mathlib

/-!
# Second virial coefficient of the square-well fluid

A classical three-dimensional fluid of identical particles has a pairwise additive square-well potential: a hard core of diameter s, surrounded by a well of depth ε extending to centre distance l·s, with l > 1. These parameters are independent of temperature. At low number density ρ, the pressure P obeys P/kT = z + c2·z² + … in the activity z, and ρ = z·∂(P/kT)/∂z. The cluster expansion gives the second virial coefficient B₂ = −c2 = b₀[1−g(eˣ−1)], taken as given here. In it b₀ = 2πs³/3, x = ε/kT, and g = l³−1 is the volume of the attractive shell divided by the volume one core excludes. The variable t is the temperature T, and en is ε/k, with k Boltzmann's constant, so x = en/t. Linearising B₂ in x gives its van der Waals form b₀(1−g·x).
-/

open Real

namespace SecondVirialCoefficientOfTheSquare

/-- For the pressure series truncated at second order, P/kT = z + c2·z², the density z·∂(P/kT)/∂z equals z + 2·c2·z². -/
theorem density_from_second_order_activity_series (z c2 : ℝ) (hz : 0 < z) :
    z * deriv (fun z ↦ z + c2 * z ^ 2) z = z + 2 * c2 * z ^ 2 := by
  have hder : HasDerivAt (fun z ↦ z + c2 * z ^ 2) _ z :=
    (hasDerivAt_id' _).fun_add (((hasDerivAt_id' _).fun_pow 2).const_mul c2)
  rw [hder.deriv]
  ring

/-- The cubed radii, and hence the volumes, of a ball of radius (l + 1/2)·s and a hard core of radius s/2 are in the ratio (2l + 1)³. -/
theorem enclosing_ball_to_core_volume_ratio (s l : ℝ) (hs : 0 < s) (hl : 0 < l) :
    ((l + 1 / 2) * s) ^ 3 / (s / 2) ^ 3 = (2 * l + 1) ^ 3 := by
  field_simp

/-- The expression (2π/3)[s³eˣ + l³s³(1 − eˣ)] for B₂, with one term for each step of the potential, at s and at l·s, equals the core-and-well expression b₀[1 − (l³ − 1)(eˣ − 1)]. -/
theorem second_virial_jump_form_eq_core_well_form (x s l : ℝ) (hx : 0 < x) (hs : 0 < s) (hl : 0 < l) :
    2 * π / 3 * (s ^ 3 * exp x + l ^ 3 * s ^ 3 * (1 - exp x)) = 2 * π * s ^ 3 / 3 * (1 - (l ^ 3 - 1) * (exp x - 1)) := by
  ring

/-- The two expressions l³ − (l³ − 1)eˣ and 1 − (l³ − 1)(eˣ − 1) for B₂/b₀ are equal. -/
theorem reduced_second_virial_forms_agree (x l : ℝ) (hx : 0 < x) (hl : 0 < l) :
    l ^ 3 - (l ^ 3 - 1) * exp x = 1 - (l ^ 3 - 1) * (exp x - 1) := by
  ring

/-- The derivative of B₂/b₀ = 1 − g(exp(en/t) − 1) with respect to the temperature t is g·x·eˣ/t, where x = en/t. -/
theorem reduced_second_virial_temperature_derivative (g t en : ℝ) (hg : 0 < g) (ht : 0 < t) (hen : 0 < en) :
    deriv (fun t ↦ 1 - g * (exp (en / t) - 1)) t = g * (en / t) * exp (en / t) / t := by
  have hder : HasDerivAt (fun t ↦ 1 - g * (exp (en / t) - 1)) _ t :=
    ((((hasDerivAt_const _ en).fun_div (hasDerivAt_id' _) (by positivity)).exp.sub_const 1).const_mul g).const_sub 1
  rw [hder.deriv]
  ring

/-- In units of b₀, the van der Waals form 1 − g·x minus the square-well coefficient 1 − g(eˣ − 1) equals g(eˣ − 1 − x). -/
theorem van_der_waals_minus_square_well_second_virial (x g : ℝ) (hx : 0 < x) (hg : 0 < g) :
    1 - g * x - (1 - g * (exp x - 1)) = g * (exp x - 1 - x) := by
  ring

end SecondVirialCoefficientOfTheSquare
